import Mathlib

/-!
# Coverage of an inhibited copper surface by spreading nuclei

During cyclic film deposition, stray nuclei appear independently and at random on bare, inhibited copper, with a constant mean number j per area per cycle. Each nucleus starts with zero radius and covers a disc whose radius grows by g per cycle. The copper considered lies too far from its edge for the neighbouring film to reach it.

With the number of cycles n treated as continuous, the expected covered fraction of the copper is 1 − exp(−πjg²n³/3), and the exponential is the expected bare fraction.

For p whole cycles with all births at the start of a cycle, the mean number of discs over a point is πjg² · p(p + 1)(2p + 1)/6. This mean also counts nuclei imagined to be born on covered copper, which leave the covered region unchanged.
-/

open Real

namespace CoverageOfAnInhibitedCopperSurface

/-- The derivative of the covered fraction with respect to the number of cycles n is the bare fraction times πjg²n². -/
theorem deriv_covered_fraction (j g n : ℝ) (hj : 0 < j) (hg : 0 < g) (hn : 0 < n) :
    deriv (fun n ↦ 1 - exp ((-π) * j * g ^ 2 * n ^ 3 / 3)) n = exp ((-π) * j * g ^ 2 * n ^ 3 / 3) * π * j * g ^ 2 * n ^ 2 := by
  have hder : HasDerivAt (fun n ↦ 1 - exp ((-π) * j * g ^ 2 * n ^ 3 / 3)) _ n :=
    ((((hasDerivAt_id' _).fun_pow 3).const_mul ((-π) * j * g ^ 2)).div_const 3).exp.const_sub 1
  rw [hder.deriv]
  ring

/-- The factor p(p + 1)(2p + 1)/6 for births at the start of each cycle equals p³/3 + p²/2 + p/6. -/
theorem cycle_start_factor_expanded (p : ℝ) (hp : 0 < p) :
    p * (p + 1) * (2 * p + 1) / 6 = p ^ 3 / 3 + p ^ 2 / 2 + p / 6 := by
  ring

end CoverageOfAnInhibitedCopperSurface
